import Mathlib

/-!
# Limiting ion supply to a wire plated through an evaporating meniscus

A wire grows by electrodeposition from a nozzle-fed liquid column (length HH, radius aa). Evaporation drives flow towards the growth front at relative speed uu; xx is distance from the front. Without migration, metal ions (diffusion coefficient DD) have steady concentration Cgen (Cz at the front, cc at the nozzle) and flux JJ or Jgen towards the wire. CLs and JLs (also Jshape) are the limiting profile and flux (Cz = 0). PP = uu·HH/DD; fP is the limiting flux over DD·cc/HH.

With migration, ss is the nozzle's inert cation concentration, Asol the anion concentration, psip the xx-derivative of zFφ/(RT) (potential φ, charge numbers ±z, equal diffusion coefficients).

Vapour (saturation concentration nn, relative humidity hh) diffuses from a sphere of radius aa; rho is distance from its centre. GG is the vapour's diffusion coefficient, but uu·aa in the scaling theorem, where sc divides both lengths.
-/

open Real

namespace LimitingIonSupplyToAWire

/-- For the profile Cgen = JJ/uu + (Cz − JJ/uu)·exp(−uu·xx/DD), the diffusive and convective fluxes towards the wire add up to JJ at every xx > 0. -/
theorem steady_profile_carries_constant_flux (xx uu DD JJ Cz Cgen : ℝ) (hxx : 0 < xx) (huu : 0 < uu) (hDD : 0 < DD) (hJJ : 0 < JJ)
    (hCz : 0 < Cz) (eCgen : Cgen = JJ / uu + (Cz - JJ / uu) * exp ((-uu) * xx / DD)) :
    DD * deriv (fun xx ↦ JJ / uu + (Cz - JJ / uu) * exp ((-uu) * xx / DD)) xx + uu * Cgen = JJ := by
  subst eCgen
  have hder : HasDerivAt (fun xx ↦ JJ / uu + (Cz - JJ / uu) * exp ((-uu) * xx / DD)) _ xx :=
    ((((hasDerivAt_id' _).const_mul (-uu)).div_const DD).exp.const_mul (Cz - JJ / uu)).const_add (JJ / uu)
  rw [hder.deriv]
  field_simp
  ring

/-- The steady profile takes the value Cz at the growth front, xx = 0. -/
theorem steady_profile_value_at_front (uu DD JJ Cz : ℝ) (huu : 0 < uu) (hDD : 0 < DD) (hJJ : 0 < JJ) (hCz : 0 < Cz) :
    JJ / uu + (Cz - JJ / uu) * exp ((-uu) * 0 / DD) = Cz := by
  norm_num

/-- With the flux Jgen = uu·(cc − Cz·exp(−PP))/(1 − exp(−PP)), where PP = uu·HH/DD, the steady profile takes the value cc at the nozzle, xx = HH. -/
theorem steady_flux_meets_nozzle_condition (uu DD HH cc Cz Jgen : ℝ) (huu : 0 < uu) (hDD : 0 < DD) (hHH : 0 < HH) (hcc : 0 < cc)
    (hCz : 0 < Cz) (hne : 1 - exp ((-uu) * HH / DD) ≠ 0)
    (eJgen : Jgen = uu * (cc - Cz * exp ((-uu) * HH / DD)) / (1 - exp ((-uu) * HH / DD))) :
    Jgen / uu + (Cz - Jgen / uu) * exp ((-uu) * HH / DD) = cc := by
  subst eJgen
  grind

/-- For the limiting profile CLs, the diffusive and convective fluxes add up to JLs = cc·uu/(1 − exp(−uu·HH/DD)) at every xx > 0. -/
theorem limiting_profile_carries_limiting_flux (xx uu DD HH cc CLs JLs : ℝ) (hxx : 0 < xx) (huu : 0 < uu) (hDD : 0 < DD) (hHH : 0 < HH)
    (hcc : 0 < cc) (hne : 1 - exp ((-uu) * HH / DD) ≠ 0)
    (eCLs : CLs = cc * (1 - exp ((-uu) * xx / DD)) / (1 - exp ((-uu) * HH / DD)))
    (eJLs : JLs = cc * uu / (1 - exp ((-uu) * HH / DD))) :
    DD * deriv (fun xx ↦ cc * (1 - exp ((-uu) * xx / DD)) / (1 - exp ((-uu) * HH / DD))) xx + uu * CLs = JLs := by
  subst eJLs eCLs
  have hder : HasDerivAt (fun xx ↦ cc * (1 - exp ((-uu) * xx / DD)) / (1 - exp ((-uu) * HH / DD))) _ xx :=
    (((((hasDerivAt_id' _).const_mul (-uu)).div_const DD).exp.const_sub 1).const_mul cc).div_const (1 - exp ((-uu) * HH / DD))
  rw [hder.deriv]
  field_simp
  ring

/-- In the limiting profile, the diffusive flux towards the wire at distance xx from the front is JLs·exp(−uu·xx/DD). -/
theorem diffusive_part_of_limiting_flux (xx uu DD HH cc JLs : ℝ) (hxx : 0 < xx) (huu : 0 < uu) (hDD : 0 < DD) (hHH : 0 < HH)
    (hcc : 0 < cc) (hne : 1 - exp ((-uu) * HH / DD) ≠ 0)
    (eJLs : JLs = cc * uu / (1 - exp ((-uu) * HH / DD))) :
    DD * deriv (fun xx ↦ cc * (1 - exp ((-uu) * xx / DD)) / (1 - exp ((-uu) * HH / DD))) xx = JLs * exp ((-uu) * xx / DD) := by
  subst eJLs
  have hder : HasDerivAt (fun xx ↦ cc * (1 - exp ((-uu) * xx / DD)) / (1 - exp ((-uu) * HH / DD))) _ xx :=
    (((((hasDerivAt_id' _).const_mul (-uu)).div_const DD).exp.const_sub 1).const_mul cc).div_const (1 - exp ((-uu) * HH / DD))
  rw [hder.deriv]
  field_simp

/-- Replacing the enhancement factor fP = PP/(1 − exp(−PP)) by its strong-flow form, the Péclet number PP, gives the relative error (fP − PP)/fP = exp(−PP). -/
theorem relative_error_of_strong_flow_form (PP fP : ℝ) (hPP : 0 < PP) (hne : 1 - exp (-PP) ≠ 0) (hne1 : fP ≠ 0)
    (efP : fP = PP / (1 - exp (-PP))) :
    (fP - PP) / fP = exp (-PP) := by
  subst efP
  field_simp
  ring

/-- For PP > 0, the derivative of the enhancement factor PP/(1 − exp(−PP)) with respect to the Péclet number PP is (1 − (1 + PP)·exp(−PP))/(1 − exp(−PP))². -/
theorem derivative_of_enhancement_factor (PP : ℝ) (hPP : 0 < PP) (hne : 1 - exp (-PP) ≠ 0) (hne1 : (1 - exp (-PP)) ^ 2 ≠ 0) :
    deriv (fun PP ↦ PP / (1 - exp (-PP))) PP = (1 - (1 + PP) * exp (-PP)) / (1 - exp (-PP)) ^ 2 := by
  have hder : HasDerivAt (fun PP ↦ PP / (1 - exp (-PP))) _ PP :=
    (hasDerivAt_id' _).fun_div ((hasDerivAt_id' _).fun_neg.exp.const_sub 1) hne
  rw [hder.deriv]
  ring

/-- The enhancement factor fP exceeds the Péclet number PP by PP/(exp(PP) − 1). -/
theorem enhancement_factor_minus_peclet_number (PP fP : ℝ) (hPP : 0 < PP) (hne : 1 - exp (-PP) ≠ 0) (hne1 : exp PP - 1 ≠ 0)
    (efP : fP = PP / (1 - exp (-PP))) :
    fP - PP = PP / (exp PP - 1) := by
  subst efP
  simp only [Real.exp_add, Real.exp_sub, Real.exp_neg]
  field_simp
  ring

/-- For the anion profile Asol = JJ/(2·uu) + (cc + ss − JJ/(2·uu))·exp(uu·(HH − xx)/DD) and the reduced potential gradient psip = JJ/(2·DD·Asol), diffusion and migration together cancel the convective flux of the anions. -/
theorem anion_profile_has_zero_net_flux (xx uu DD HH cc JJ ss Asol psip : ℝ) (hxx : 0 < xx) (huu : 0 < uu) (hDD : 0 < DD)
    (hHH : 0 < HH) (hcc : 0 < cc) (hJJ : 0 < JJ) (hss : 0 < ss) (hne : 2 * DD * Asol ≠ 0)
    (eAsol : Asol = JJ / (2 * uu) + (cc + ss - JJ / (2 * uu)) * exp (uu * (HH - xx) / DD))
    (epsip : psip = JJ / (2 * DD * Asol)) :
    DD * (deriv (fun xx ↦ JJ / (2 * uu) + (cc + ss - JJ / (2 * uu)) * exp (uu * (HH - xx) / DD)) xx - Asol * psip) = (-uu) * Asol := by
  subst epsip eAsol
  have hder : HasDerivAt (fun xx ↦ JJ / (2 * uu) + (cc + ss - JJ / (2 * uu)) * exp (uu * (HH - xx) / DD)) _ xx :=
    (((((hasDerivAt_id' _).const_sub HH).const_mul uu).div_const DD).exp.const_mul (cc + ss - JJ / (2 * uu))).const_add (JJ / (2 * uu))
  rw [hder.deriv]
  grind

/-- The vapour profile hh·nn + (1 − hh)·nn·aa/rho equals the saturation concentration nn at the surface of the sphere, rho = aa. -/
theorem vapour_saturated_at_sphere_surface (aa nn hh : ℝ) (haa : 0 < aa) (hnn : 0 < nn) (hhh : 0 < hh) :
    hh * nn + (1 - hh) * nn * aa / aa = nn := by
  field_simp
  ring

/-- For the vapour profile hh·nn + (1 − hh)·nn·aa/rho and the vapour diffusion coefficient GG, the outward diffusive flux at rho = aa times the area of the sphere is 4π·aa·GG·(1 − hh)·nn. -/
theorem evaporation_rate_from_sphere (aa nn hh GG : ℝ) (haa : 0 < aa) (hnn : 0 < nn) (hhh : 0 < hh) (hGG : 0 < GG) :
    (-4) * π * aa ^ 2 * GG * deriv (fun rho ↦ hh * nn + (1 - hh) * nn * aa / rho) aa = 4 * π * aa * GG * (1 - hh) * nn := by
  have hder : HasDerivAt (fun rho ↦ hh * nn + (1 - hh) * nn * aa / rho) _ aa :=
    ((hasDerivAt_const _ ((1 - hh) * nn * aa)).fun_div (hasDerivAt_id' _) (by positivity)).const_add (hh * nn)
  rw [hder.deriv]
  field_simp
  ring

/-- If the flow speed is GG/aa with GG fixed, dividing both the radius aa and the length HH of the column by sc multiplies the limiting flux Jshape by sc. -/
theorem limiting_flux_scaling_at_fixed_shape (DD HH cc aa GG sc Jshape : ℝ) (hDD : 0 < DD) (hHH : 0 < HH) (hcc : 0 < cc)
    (haa : 0 < aa) (hGG : 0 < GG) (hsc : 0 < sc) (hne : 1 - exp ((-(GG / aa)) * HH / DD) ≠ 0)
    (hne1 : 1 - exp ((-(GG / (aa / sc))) * (HH / sc) / DD) ≠ 0)
    (eJshape : Jshape = cc * (GG / aa) / (1 - exp ((-(GG / aa)) * HH / DD))) :
    cc * (GG / (aa / sc)) / (1 - exp ((-(GG / (aa / sc))) * (HH / sc) / DD)) = sc * Jshape := by
  subst eJshape
  field_simp

end LimitingIonSupplyToAWire
